import Mathlib

/-!
# Phase volume under slow driving: three derivatives

A classical ergodic system with Hamiltonian H is driven slowly through a parameter λ. Ω is the phase volume enclosed by the surface of energy E, ω = ∂Ω/∂E, and X = ⟨∂H/∂λ⟩ is the mean force.

For a harmonic oscillator of unit mass, q is the position, p the momentum, lam the spring constant λ, and Hosc = p²/2 + lam·q²/2 the energy. The enclosed phase volume is 2π·Hosc/√lam, with Planck's constant h = 1.

For an ensemble with initial density b·exp(−bΩ), where b > 0, the region where the density exceeds a level y, with 0 < y < b, has phase volume ln(b/y)/b.

For an ideal gas of rigid linear rotors, En is the total energy and the volume V is the parameter. Its mean force is X = −2·En/(5V), minus the pressure.
-/

open Real

namespace PhaseVolumeUnderSlowDrivingThree

/-- At fixed q and p, the derivative of the oscillator's enclosed phase volume 2π(p²/2 + lam·q²/2)/√lam with respect to the spring constant lam > 0 is (2π/√lam)·(q²/2 − Hosc/(2·lam)). -/
theorem oscillator_phase_volume_deriv_spring_constant (lam q p Hosc : ℝ) (hlam : 0 < lam) (eHosc : Hosc = p ^ 2 / 2 + lam * q ^ 2 / 2) :
    deriv (fun lam ↦ 2 * π * (p ^ 2 / 2 + lam * q ^ 2 / 2) / √lam) lam = 2 * π / √lam * (q ^ 2 / 2 - Hosc / (2 * lam)) := by
  subst eHosc
  have hder : HasDerivAt (fun lam ↦ 2 * π * (p ^ 2 / 2 + lam * q ^ 2 / 2) / √lam) _ lam :=
    (((((hasDerivAt_id' _).mul_const (q ^ 2)).div_const 2).const_add (p ^ 2 / 2)).const_mul (2 * π)).fun_div ((hasDerivAt_id' _).sqrt (by positivity)) (by positivity)
  rw [hder.deriv]
  grind

/-- For positive b and y, minus the derivative of ln(b/y)/b with respect to the density level y is 1/(b·y). -/
theorem neg_deriv_volume_above_density_level (y b : ℝ) (hy : 0 < y) (hb : 0 < b) :
    -deriv (fun y ↦ log (b / y) / b) y = 1 / (b * y) := by
  have hder : HasDerivAt (fun y ↦ log (b / y) / b) _ y :=
    (((hasDerivAt_const _ b).fun_div (hasDerivAt_id' _) (by positivity)).log (by positivity)).div_const b
  rw [hder.deriv]
  field_simp
  ring

/-- For positive energy En and volume V, minus the derivative of the rotor gas's mean force −2·En/(5V) with respect to En, at fixed V, is 2/(5V). -/
theorem rotor_gas_neg_deriv_mean_force_energy (En V : ℝ) (hEn : 0 < En) (hV : 0 < V) :
    -deriv (fun En ↦ (-2) * En / (5 * V)) En = 2 / (5 * V) := by
  have hder : HasDerivAt (fun En ↦ (-2) * En / (5 * V)) _ En :=
    ((hasDerivAt_id' _).const_mul (-2)).div_const (5 * V)
  rw [hder.deriv]
  ring

end PhaseVolumeUnderSlowDrivingThree
